import Mathlib

/-!
# Second-order frequency shifts of a quantum well in a cavity: Coulomb and dipole gauges

An electron in a square quantum well couples to one cavity mode of angular frequency wcs and uniform vector potential A₀(a + a†). Frequency shifts are second order in λ = qA₀x/ħ (charge q, position x). With the electron in level n and Nn photons, w = (E_k − E_n)/ħ is the transition frequency to level k. The Hamiltonian's quadratic term is distributed over levels k by the Thomas–Reiche–Kuhn sum rule (Coulomb gauge) or completeness (dipole gauge).

Two-level models keep levels 1 and 2, with transition frequency ω₀, oscillator strength fs, η = λ₁₂ and rs = wcs/ω₀. The pull is the frequency shift of the photon-like excitation, with the electron in level 1. The naive Coulomb-gauge model projects the full Hamiltonian onto these levels; the gauge-consistent one truncates first, then couples through a unitary generated by the projected position.
-/

open Real

namespace SecondOrderFrequencyShiftsOfA

/-- In units of 2η²ω₀, the naive Coulomb-gauge pull 1/fs − 1/(1 − rs²) minus the two-level dipole-gauge pull −rs²/(1 − rs²) equals 1/fs − 1, for positive fs and positive rs ≠ 1. -/
theorem naive_pull_minus_dipole_pull (fs rs : ℝ) (hfs : 0 < fs) (hrs : 0 < rs) (hne : 1 - rs ^ 2 ≠ 0) :
    1 / fs - 1 / (1 - rs ^ 2) + rs ^ 2 / (1 - rs ^ 2) = 1 / fs - 1 := by
  field_simp
  ring

/-- In units of η²ω₀, the pull 2 − 2/(1 − rs²) of the gauge-consistent Coulomb-gauge model equals the two-level dipole-gauge pull −2rs²/(1 − rs²), for positive rs ≠ 1. -/
theorem gauge_consistent_pull_eq_dipole_pull (rs : ℝ) (hrs : 0 < rs) (hne : 1 - rs ^ 2 ≠ 0) :
    2 - 2 / (1 - rs ^ 2) = (-2) * rs ^ 2 / (1 - rs ^ 2) := by
  field_simp
  ring

/-- For positive w, wcs and Nn with w ≠ wcs, the Coulomb-gauge contribution of level k to the second-order frequency shift of the state with level n and Nn photons, in units of λ_nk², simplifies to w·wcs/(w + wcs) − 2·Nn·w·wcs²/(w² − wcs²). -/
theorem coulomb_gauge_level_contribution_closed_form (w wcs Nn : ℝ) (hw : 0 < w) (hwcs : 0 < wcs) (hNn : 0 < Nn) (hne : w - wcs ≠ 0)
    (hne1 : w ^ 2 - wcs ^ 2 ≠ 0) :
    w * (2 * Nn + 1) - w ^ 2 * (Nn + 1) / (w + wcs) - w ^ 2 * Nn / (w - wcs) = w * wcs / (w + wcs) - 2 * Nn * w * wcs ^ 2 / (w ^ 2 - wcs ^ 2) := by
  field_simp
  ring

/-- For positive w, wcs and Nn with w ≠ wcs, the dipole-gauge contribution of level k to the second-order frequency shift of the state with level n and Nn photons, in units of λ_nk², simplifies to w·wcs/(w + wcs) − 2·Nn·w·wcs²/(w² − wcs²), the same expression as in the Coulomb gauge. -/
theorem dipole_gauge_level_contribution_closed_form (w wcs Nn : ℝ) (hw : 0 < w) (hwcs : 0 < wcs) (hNn : 0 < Nn) (hne : w - wcs ≠ 0)
    (hne1 : w ^ 2 - wcs ^ 2 ≠ 0) :
    wcs - wcs ^ 2 * (Nn + 1) / (w + wcs) - wcs ^ 2 * Nn / (w - wcs) = w * wcs / (w + wcs) - 2 * Nn * w * wcs ^ 2 / (w ^ 2 - wcs ^ 2) := by
  field_simp
  ring

end SecondOrderFrequencyShiftsOfA
